import Mathlib

/-!
# Etch per cycle from the halogen coverage

In cyclic etching, a modification step loads a surface with halogen, moving no metal; a removal step, supplying no halogen, carries metal away. In the periodic state the etch per cycle is at most the ceiling Ns/(x·n), where Ns is the saturation halogen coverage, n the solid's metal number density, and x the halogen atoms consumed per net metal atom removed. A fraction ff of the metal loss has x = xa, the rest x = xb.

For corundum Al₂O₃ (hexagonal lattice constants aa, cc; 12 Al per cell), on average jj oxygen atoms per surface cell are each exchanged for two fluorines.

Kinetics are first order: during modification, the halogen content starts at Ni and approaches Ns over time tt with time constant tau. Modification multiplies the deficit from Ns by uu; removal multiplies the content by vv. Each factor is its step's exp(−duration/time constant).
-/

open Real

namespace EtchPerCycleFromTheHalogen

/-- For two removal channels, the weighted mean of the separate ceilings minus the ceiling at the mean halogen demand x = ff·xa + (1 − ff)·xb equals ff(1 − ff)(xa − xb)²/(xa·xb·x), in units of Ns/n. -/
theorem mean_of_ceilings_minus_mixture_ceiling (xa xb ff : ℝ) (hxa : 0 < xa) (hxb : 0 < xb) (hff : 0 < ff)
    (hne : ff * xa + (1 - ff) * xb ≠ 0) (hne1 : xa * xb * (ff * xa + (1 - ff) * xb) ≠ 0) :
    ff / xa + (1 - ff) / xb - 1 / (ff * xa + (1 - ff) * xb) = ff * (1 - ff) * (xa - xb) ^ 2 / (xa * xb * (ff * xa + (1 - ff) * xb)) := by
  field_simp
  ring

/-- With cell base area A = (√3/2)·aa², fluorine coverage 2·jj/A and aluminium density 12/(A·cc), the ceiling for x = 3 equals jj·cc/18. The cell area cancels. -/
theorem corundum_ceiling_independent_of_cell_area (aa cc jj : ℝ) (haa : 0 < aa) (hcc : 0 < cc) (hjj : 0 < jj) :
    2 * jj / (√3 / 2 * aa ^ 2) / (3 * 12 / (√3 / 2 * aa ^ 2 * cc)) = jj * cc / 18 := by
  field_simp
  ring

/-- The halogen content N = Ns − (Ns − Ni)·exp(−tt/tau) satisfies the rate law of the modification step, dN/dtt = (Ns − N)/tau. -/
theorem exponential_uptake_satisfies_first_order_rate_law (tt tau Ns Ni : ℝ) (htt : 0 < tt) (htau : 0 < tau) (hNs : 0 < Ns) (hNi : 0 < Ni) :
    deriv (fun tt ↦ Ns - (Ns - Ni) * exp ((-tt) / tau)) tt = (Ns - (Ns - (Ns - Ni) * exp ((-tt) / tau))) / tau := by
  have hder : HasDerivAt (fun tt ↦ Ns - (Ns - Ni) * exp ((-tt) / tau)) _ tt :=
    (((hasDerivAt_id' _).fun_neg.div_const tau).exp.const_mul (Ns - Ni)).const_sub Ns
  rw [hder.deriv]
  ring

/-- The halogen content Ns(1 − uu)/(1 − uu·vv) returns to the same value after a removal step followed by a modification step. -/
theorem periodic_halogen_content_is_fixed_point_of_cycle (Ns uu vv : ℝ) (hNs : 0 < Ns) (huu : 0 < uu) (hvv : 0 < vv) (hne : 1 - uu * vv ≠ 0) :
    Ns - (Ns - vv * Ns * (1 - uu) / (1 - uu * vv)) * uu = Ns * (1 - uu) / (1 - uu * vv) := by
  grind

/-- The reciprocal of the finite-exposure factor η = (1 − uu)(1 − vv)/(1 − uu·vv) equals 1 plus a modification term uu/(1 − uu) plus a removal term vv/(1 − vv). -/
theorem reciprocal_exposure_factor_splits_by_step (uu vv : ℝ) (huu : 0 < uu) (hvv : 0 < vv) (hne : (1 - uu) * (1 - vv) ≠ 0)
    (hne1 : 1 - uu ≠ 0) (hne2 : 1 - vv ≠ 0) :
    (1 - uu * vv) / ((1 - uu) * (1 - vv)) = 1 + uu / (1 - uu) + vv / (1 - vv) := by
  field_simp
  ring

end EtchPerCycleFromTheHalogen
